import Mathlib

/-!
# Gate voltage and series capacitance of an interlayer/high-k stack

A planar capacitor consists of a metal gate, a high-k layer, an interlayer and a grounded semiconductor substrate in equilibrium. The dielectrics are uniform, linear and uncharged, without dipole layers. ka and ta are the interlayer's relative permittivity and thickness, kb and tb the high-k layer's.

qq is the elementary charge, ps the substrate's surface potential relative to its bulk, and Vv the voltage across both dielectrics. Uvac is the bulk vacuum level; Wg and Wsub are the work functions of gate and neutral substrate. Each Fermi level lies one work function below the local vacuum level. The gate voltage is the substrate's Fermi level minus the gate's, divided by qq.

In units of the thermal energy, u is qq times the local potential, and z is an electron state's energy in the bulk, measured from the Fermi level.
-/

open Real

namespace GateVoltageAndSeriesCapacitanceOf

/-- For positive permittivities and thicknesses, the series capacitance per area of the two layers divided by the vacuum permittivity, 1/(ta/ka + tb/kb), equals ka divided by the equivalent interlayer thickness ta + tb·ka/kb. -/
theorem series_capacitance_eq_interlayer_permittivity_div_equivalent_thickness (ka kb ta tb : ℝ) (hka : 0 < ka) (hkb : 0 < kb) (hta : 0 < ta) (htb : 0 < tb) :
    1 / (ta / ka + tb / kb) = ka / (ta + tb * ka / kb) := by
  field_simp

/-- The derivative of ln(1 + exp(u − z)) with respect to the reduced potential u is the Fermi–Dirac occupation 1/(1 + exp(z − u)). -/
theorem deriv_log_one_add_exp_eq_fermi_dirac_occupation (u z : ℝ) :
    deriv (fun u ↦ log (1 + exp (u - z))) u = 1 / (1 + exp (z - u)) := by
  have hder : HasDerivAt (fun u ↦ log (1 + exp (u - z))) _ u :=
    (((hasDerivAt_id' _).sub_const z).exp.const_add 1).log (by positivity)
  rw [hder.deriv]
  simp only [Real.exp_add, Real.exp_sub, Real.exp_neg]
  field_simp
  ring

end GateVoltageAndSeriesCapacitanceOf
